import Mathlib

/-!
# Surface energy and d-band filling in the Friedel model of segregation

An impurity in a transition metal can exchange places with a host atom at the surface. In the Friedel model each atom has ten d spin-orbitals, a rectangular density of states and a fixed number of d electrons at any site. Only the d-bond energy is counted, and all nearest-neighbour hoppings are equal. The bandwidth then varies as the square root of the number of nearest neighbours.

The symbol n is the number of d electrons per host atom, and dz is the number of d electrons of an impurity atom minus n. The bulk d-band width is w, and q is the surface bandwidth divided by w, which equals √(Zₛ/Z_b) for Zₛ neighbours at the surface and Z_b in the bulk. The surface energy per surface atom of the host is w·n·(10 − n)·(1 − q)/20.
-/

open Real

namespace SurfaceEnergyAndDBandFilling

/-- When the number of d electrons on an atom goes from n to n + dz, the product of its numbers of d electrons and d holes changes by dz·(10 − 2n − dz). -/
theorem d_electron_hole_product_change (n dz : ℝ) (hn : 0 < n) (hdz : 0 < dz) :
    (n + dz) * (10 - n - dz) - n * (10 - n) = dz * (10 - 2 * n - dz) := by
  ring

/-- The derivative of the surface energy per surface atom with respect to the d-electron number n, at fixed w and q, is (w/10)·(5 − n)·(1 − q). -/
theorem deriv_surface_energy_wrt_d_filling (w n q : ℝ) (hw : 0 < w) (hn : 0 < n) (hq : 0 < q) :
    deriv (fun n ↦ w * n * (10 - n) / 20 * (1 - q)) n = w / 10 * (5 - n) * (1 - q) := by
  have hder : HasDerivAt (fun n ↦ w * n * (10 - n) / 20 * (1 - q)) _ n :=
    ((((hasDerivAt_id' _).const_mul w).fun_mul ((hasDerivAt_id' _).const_sub 10)).div_const 20).mul_const (1 - q)
  rw [hder.deriv]
  ring

end SurfaceEnergyAndDBandFilling
